import Mathlib

/-!
# Kinetic and spin–orbit terms in the fine structure of a hydrogen-like atom

A spin-1/2 particle of mass m is bound to an infinitely heavy point nucleus by V = −Zα/r (ħ = c = 1). The principal, orbital and total angular momentum quantum numbers are n, l and j, treated here as real variables. Energy shifts are first order, in units of m(Zα)⁴.

The following expectation values are taken as premises. The relativistic kinetic correction −p⁴/8m³ gives −[1/(4n⁴) − 1/n⁴ + 2/(n³(2l+1))]/2. For l > 0, the spin–orbit interaction gives c_S/n³ times the spin–orbit factor [j(j+1) − l(l+1) − 3/4]/(2l(l+1)(2l+1)), where the coefficient c_S equals 1 in Dirac theory. This factor is 1/(2(l+1)(2l+1)) for j = l + 1/2 and −1/(2l(2l+1)) for j = l − 1/2. The Darwin term does not contribute for l > 0. The theorems are algebraic steps in combining these shifts.
-/

open Real

namespace KineticAndSpinOrbitTermsIn

/-- For n > 0 and l > 0, the expression for the relativistic kinetic shift simplifies to [3/(8n) − 1/(2l+1)]/n³. -/
theorem kinetic_shift_simplified (n l : ℝ) (hn : 0 < n) (hl : 0 < l) :
    (-(1 / (4 * n ^ 4) - 1 / n ^ 4 + 2 / (n ^ 3 * (2 * l + 1)))) / 2 = (3 / (8 * n) - 1 / (2 * l + 1)) / n ^ 3 := by
  field_simp
  ring

/-- For l > 0 and j = l + 1/2, the kinetic term −1/(2l+1) and the spin–orbit factor (with c_S = 1) add to −1/(2l+2), which is −1/(2j+1). -/
theorem kinetic_plus_spin_orbit_for_j_eq_l_add_half (l : ℝ) (hl : 0 < l) :
    (-1) / (2 * l + 1) + ((l + 1 / 2) * (l + 3 / 2) - l * (l + 1) - 3 / 4) / (2 * l * (l + 1) * (2 * l + 1)) = (-1) / (2 * l + 2) := by
  field_simp
  ring

/-- For l > 0 and j = l − 1/2, the kinetic term −1/(2l+1) and the spin–orbit factor (with c_S = 1) add to −1/(2l), which is −1/(2j+1). -/
theorem kinetic_plus_spin_orbit_for_j_eq_l_sub_half (l : ℝ) (hl : 0 < l) :
    (-1) / (2 * l + 1) + ((l - 1 / 2) * (l + 1 / 2) - l * (l + 1) - 3 / 4) / (2 * l * (l + 1) * (2 * l + 1)) = (-1) / (2 * l) := by
  field_simp
  ring

/-- For j > 0, the spin–orbit factor 1/(2(l+1)(2l+1)) at l = j − 1/2 minus the factor −1/(2l(2l+1)) at l = j + 1/2 equals 1/(2j(j+1)). -/
theorem spin_orbit_factor_difference_at_equal_j (j : ℝ) (hj : 0 < j) (hne : 2 * (j - 1 / 2 + 1) * (2 * (j - 1 / 2) + 1) ≠ 0) :
    1 / (2 * (j - 1 / 2 + 1) * (2 * (j - 1 / 2) + 1)) + 1 / (2 * (j + 1 / 2) * (2 * (j + 1 / 2) + 1)) = 1 / (2 * j * (j + 1)) := by
  grind

end KineticAndSpinOrbitTermsIn
